import Mathlib

/-!
# Gas capture by a continuously renewed titanium film

A titanium film captures gas molecules while fresh titanium is steadily deposited on it. A molecule sticks with a probability proportional to the fraction of exposed sites that are empty. Deposition buries filled and empty sites with equal chance and replaces them with empty ones. Captured molecules neither desorb nor migrate.

All rates are per unit area of film. f is the capture rate of a clean film (arrival rate times clean sticking probability), q the rate at which deposited titanium supplies empty sites (sites per atom times deposition rate), and M the number of exposed sites per unit area. t is the time, th0 the filled fraction of exposed sites at time zero, and thf that at time t. In the steady state the filled fraction is f/(f + q) and the captured rate is f·q/(f + q) = f·(1 − f/(f + q)).
-/

open Real

namespace GasCaptureByAContinuouslyRenewed

/-- The filled fraction that relaxes exponentially from th0 towards f/(f + q) satisfies the balance of filled sites: their number per unit area changes at the capture rate minus the burial rate. -/
theorem exponential_filling_satisfies_site_balance (f q M t th0 thf : ℝ) (hf : 0 < f) (hq : 0 < q) (hM : 0 < M) (ht : 0 < t)
    (hth0 : 0 < th0)
    (ethf : thf = f / (f + q) + (th0 - f / (f + q)) * exp ((-t) * (f + q) / M)) :
    M * deriv (fun t ↦ f / (f + q) + (th0 - f / (f + q)) * exp ((-t) * (f + q) / M)) t = f * (1 - thf) - q * thf := by
  subst ethf
  have hder : HasDerivAt (fun t ↦ f / (f + q) + (th0 - f / (f + q)) * exp ((-t) * (f + q) / M)) _ t :=
    ((((hasDerivAt_id' _).fun_neg.mul_const (f + q)).div_const M).exp.const_mul (th0 - f / (f + q))).const_add (f / (f + q))
  rw [hder.deriv]
  field_simp
  ring

/-- At time zero, the exponential expression for the filled fraction equals the initial filling th0. -/
theorem exponential_filling_at_time_zero (f q M th0 : ℝ) (hf : 0 < f) (hq : 0 < q) (hM : 0 < M) (hth0 : 0 < th0) :
    f / (f + q) + (th0 - f / (f + q)) * exp ((-0) * (f + q) / M) = th0 := by
  norm_num

/-- The reciprocal of the steady captured rate is the sum of the reciprocals of the clean-film capture rate and the site supply rate. -/
theorem reciprocal_captured_rate_eq_sum_of_reciprocals (f q : ℝ) (hf : 0 < f) (hq : 0 < q) (hne : f * (1 - f / (f + q)) ≠ 0) :
    1 / (f * (1 - f / (f + q))) = 1 / f + 1 / q := by
  grind

/-- The logarithmic derivative of the steady captured rate with respect to ln f, at fixed q, equals the steady empty fraction of exposed sites. -/
theorem log_sensitivity_to_clean_capture_rate_eq_empty_fraction (f q : ℝ) (hf : 0 < f) (hq : 0 < q) :
    f * deriv (fun f ↦ log (f * q / (f + q))) f = 1 - f / (f + q) := by
  have hder : HasDerivAt (fun f ↦ log (f * q / (f + q))) _ f :=
    (((hasDerivAt_id' _).mul_const q).fun_div ((hasDerivAt_id' _).add_const q) (by positivity)).log (by positivity)
  rw [hder.deriv]
  field_simp

/-- The logarithmic derivative of the steady captured rate with respect to ln q, at fixed f, equals the steady filled fraction of exposed sites. -/
theorem log_sensitivity_to_site_supply_eq_filled_fraction (f q : ℝ) (hf : 0 < f) (hq : 0 < q) :
    q * deriv (fun q ↦ log (f * q / (f + q))) q = f / (f + q) := by
  have hder : HasDerivAt (fun q ↦ log (f * q / (f + q))) _ q :=
    (((hasDerivAt_id' _).const_mul f).fun_div ((hasDerivAt_id' _).const_add f) (by positivity)).log (by positivity)
  rw [hder.deriv]
  field_simp
  ring

end GasCaptureByAContinuouslyRenewed
